import Mathlib

/-!
# Steepest-descent filter in a three-level model

A Hermitian operator H has three levels E₁ < E₂ < E₃, and the eigenvector of E₁ is sought by steepest descent on the Rayleigh quotient with an optimal step. The error amplitudes at E₂ and E₃ are in the ratio (E₃ − E₁) : (E₂ − E₁). In the limit of small error, one step multiplies the amplitude at each level E, relative to that at E₁, by the filter p(E) = 1 − 2(E − E₁)/(E₂ + E₃ − 2E₁). This form of the filter is a premise here. In the theorems, dl is the gap E₂ − E₁ and wd is the spread E₃ − E₂, both positive, so the denominator of the filter is 2·dl + wd.
-/

open Real

namespace SteepestDescentFilterInAThree

/-- At the middle level E₂, the filter equals 1/(1 + 2g), where g = dl/wd is the ratio of the gap to the spread. -/
theorem filter_at_middle_level (dl wd : ℝ) (hdl : 0 < dl) (hwd : 0 < wd) :
    1 - 2 * dl / (2 * dl + wd) = 1 / (1 + 2 * dl / wd) := by
  field_simp
  ring

/-- At the top level E₃, the filter equals −1/(1 + 2g), with g = dl/wd. -/
theorem filter_at_top_level (dl wd : ℝ) (hdl : 0 < dl) (hwd : 0 < wd) :
    1 - 2 * (dl + wd) / (2 * dl + wd) = (-1) / (1 + 2 * dl / wd) := by
  field_simp
  ring

end SteepestDescentFilterInAThree
